import Mathlib

/-!
# Dissolution of gas trapped in a blind hole by a liquid plug

Liquid seals ideal gas at pressure Pis in a blind cylindrical hole of depth Hs. The gas is first compressed to the constant pressure Pgs (liquid plus capillary pressure), then dissolves by quasi-steady diffusion through the liquid plug into a stirred bath. Ds is the dissolved gas's diffusivity, Ss its Ostwald solubility, and dPs is Pgs minus the bath's saturation pressure. The plug length is zs after compression and x = √(zs² + 2·Ds·Ss·dPs·ts/Pgs) at time ts afterwards. Per unit area, the remaining gas is Pgs·(Hs − x)/(RT) and the outward flux is Ds·Ss·dPs/(RT·x), with gas constant R and uniform temperature T. When Pis, the liquid pressure and the saturation pressure all equal the ambient pressure P0s, the filling time is taken as Hs²·P0s·(P0s + 2Pc)/[2·Ds·Ss·Pc·(P0s + Pc)], with capillary pressure Pc = p·P0s. All variables are positive.
-/

open Real

namespace DissolutionOfGasTrappedInA

/-- For the plug length x = √(zs² + 2·Ds·Ss·dPs·ts/Pgs), the rate of decrease of Pgs·(Hs − x) with time equals Ds·Ss·dPs/x. These are the rate of gas loss per unit area and the outward diffusive flux, each multiplied by RT. -/
theorem gas_loss_rate_eq_diffusive_flux (zs ts Hs Ds Ss Pgs dPs : ℝ) (hzs : 0 < zs) (hts : 0 < ts) (hHs : 0 < Hs) (hDs : 0 < Ds)
    (hSs : 0 < Ss) (hPgs : 0 < Pgs) (hdPs : 0 < dPs) :
    -deriv (fun ts ↦ Pgs * (Hs - √(zs ^ 2 + 2 * Ds * Ss * dPs * ts / Pgs))) ts = Ds * Ss * dPs / √(zs ^ 2 + 2 * Ds * Ss * dPs * ts / Pgs) := by
  have hder : HasDerivAt (fun ts ↦ Pgs * (Hs - √(zs ^ 2 + 2 * Ds * Ss * dPs * ts / Pgs))) _ ts :=
    ((((((hasDerivAt_id' _).const_mul (2 * Ds * Ss * dPs)).div_const Pgs).const_add (zs ^ 2)).sqrt (by positivity)).const_sub Hs).const_mul Pgs
  rw [hder.deriv]
  field_simp

/-- Written in terms of the ratio p of capillary to ambient pressure, the filling time for a bath saturated at ambient pressure equals [Hs²/(2·Ds·Ss)]·[1/p + 1/(1 + p)]. -/
theorem saturated_bath_filling_time_in_pressure_ratio (Hs Ds Ss P0s p : ℝ) (hHs : 0 < Hs) (hDs : 0 < Ds) (hSs : 0 < Ss) (hP0s : 0 < P0s)
    (hp : 0 < p) :
    Hs ^ 2 * P0s * (P0s + 2 * (p * P0s)) / (2 * Ds * Ss * (p * P0s) * (P0s + p * P0s)) = Hs ^ 2 / (2 * Ds * Ss) * (1 / p + 1 / (1 + p)) := by
  field_simp
  ring

/-- The time derivative of the squared plug length, divided by 2·Ds, equals 2ε·Pis/Pgs. Here ε = Ss·dPs/(2·Pis) is the ratio of the excess dissolved gas in a plug of length Hs with a linear concentration profile to the gas initially trapped. -/
theorem squared_plug_length_rate_in_excess_gas_ratio (zs ts Ds Ss Pis Pgs dPs : ℝ) (hzs : 0 < zs) (hts : 0 < ts) (hDs : 0 < Ds) (hSs : 0 < Ss)
    (hPis : 0 < Pis) (hPgs : 0 < Pgs) (hdPs : 0 < dPs) :
    deriv (fun ts ↦ zs ^ 2 + 2 * Ds * Ss * dPs * ts / Pgs) ts / (2 * Ds) = 2 * (Ss * dPs / (2 * Pis)) * Pis / Pgs := by
  have hder : HasDerivAt (fun ts ↦ zs ^ 2 + 2 * Ds * Ss * dPs * ts / Pgs) _ ts :=
    (((hasDerivAt_id' _).const_mul (2 * Ds * Ss * dPs)).div_const Pgs).const_add (zs ^ 2)
  rw [hder.deriv]
  field_simp

end DissolutionOfGasTrappedInA
